import Mathlib

/-!
# Lowering recurrence for Stevens operators of ranks 2, 4 and 6

Converting Wybourne crystal-field parameters to Stevens form involves rank-k tensor operators within a multiplet of angular momentum J (ħ = 1, k ≤ 2J). Their components follow from U_k = J₊ᵏ by U_(q−1) = [U_q, J₋]. On J_z eigenstates, U_q|m⟩ = g_kq(s)J₊^q|m⟩, where s = m + q/2 is the mean of the initial and final projections. With X = J(J+1) and Y = X + 1/4, the commutator gives the recurrence assumed here:

g_k,q−1(s) = [Y−(s−q/2)²]·g_kq(s−1/2) − [Y−(s+q/2)²]·g_kq(s+1/2), with g_kk = 1.

The variables g21, g43, g42, g41, g65, g64 denote g_kq(s), the digits being k and q. The Stevens operators (cosine-type plus i times sine-type) are ½[F_kq(J_z)J₊^q + J₊^qF_kq(J_z)], with polynomials F_kq; F20 and F40 denote F_20(s) and F_40(s). The theorems are polynomial identities in real variables.
-/

open Real

namespace LoweringRecurrenceForStevensOperatorsOf

/-- For rank 2, the recurrence step from q = 2 to q = 1 takes g_22 = 1 to g_21(s) = 4s. -/
theorem rank_two_lowering_gives_g21 (s X Y g21 : ℝ) (eY : Y = X + 1 / 4) (eg21 : g21 = 4 * s) :
    Y - (s - 1) ^ 2 - (Y - (s + 1) ^ 2) = g21 := by
  subst eg21 eY
  ring

/-- For rank 4, the recurrence step from q = 4 to q = 3 takes g_44 = 1 to g_43(s) = 8s. -/
theorem rank_four_lowering_gives_g43 (s X Y g43 : ℝ) (eY : Y = X + 1 / 4) (eg43 : g43 = 8 * s) :
    Y - (s - 2) ^ 2 - (Y - (s + 2) ^ 2) = g43 := by
  subst eg43 eY
  ring

/-- For rank 4, the recurrence step from q = 3 to q = 2 takes g_43(s) = 8s to g_42(s) = 8(7s² − X + 2). -/
theorem rank_four_lowering_gives_g42 (s X Y g42 : ℝ) (eY : Y = X + 1 / 4) (eg42 : g42 = 8 * (7 * s ^ 2 - X + 2)) :
    (Y - (s - 3 / 2) ^ 2) * (8 * (s - 1 / 2)) - (Y - (s + 3 / 2) ^ 2) * (8 * (s + 1 / 2)) = g42 := by
  subst eg42 eY
  ring

/-- For rank 4, the recurrence step from q = 2 to q = 1 takes g_42(s) = 8(7s² − X + 2) to g_41(s) = 48(7s³ − 3Xs + 17s/4). -/
theorem rank_four_lowering_gives_g41 (s X Y g41 : ℝ) (eY : Y = X + 1 / 4)
    (eg41 : g41 = 48 * (7 * s ^ 3 - 3 * X * s + 17 / 4 * s)) :
    (Y - (s - 1) ^ 2) * (8 * (7 * (s - 1 / 2) ^ 2 - X + 2)) - (Y - (s + 1) ^ 2) * (8 * (7 * (s + 1 / 2) ^ 2 - X + 2)) = g41 := by
  subst eg41 eY
  ring

/-- For rank 6, the recurrence step from q = 6 to q = 5 takes g_66 = 1 to g_65(s) = 12s. -/
theorem rank_six_lowering_gives_g65 (s X Y g65 : ℝ) (eY : Y = X + 1 / 4) (eg65 : g65 = 12 * s) :
    Y - (s - 3) ^ 2 - (Y - (s + 3) ^ 2) = g65 := by
  subst eg65 eY
  ring

/-- For rank 6, the recurrence step from q = 5 to q = 4 takes g_65(s) = 12s to g_64(s) = 12(11s² − X + 6). -/
theorem rank_six_lowering_gives_g64 (s X Y g64 : ℝ) (eY : Y = X + 1 / 4) (eg64 : g64 = 12 * (11 * s ^ 2 - X + 6)) :
    (Y - (s - 5 / 2) ^ 2) * (12 * (s - 1 / 2)) - (Y - (s + 5 / 2) ^ 2) * (12 * (s + 1 / 2)) = g64 := by
  subst eg64 eY
  ring

end LoweringRecurrenceForStevensOperatorsOf
